import Mathlib

/-!
# Threading dislocation density in a film with first-order loss and pair reactions

The number ρ of threading dislocations per unit area in an InSb film on GaAs is modelled by dρ/dy = −aρ − kρ², where y is the height in the film (the film thickness, when ρ is the surface density). The first-order loss coefficient a and the pair-reaction coefficient k are assumed positive and constant, and no new dislocations are generated. The initial density at y = 0 is r. The theorems concern the density profile ρ = a/((a/r + k)·exp(ay) − k) and its form without first-order loss (a → 0), ρ = r/(1 + kry). The symbol lam is a dimensionless scale factor. All of a, k, r, y and lam are taken positive, and the denominators of the first profile are assumed nonzero.
-/

open Real

namespace ThreadingDislocationDensityInAFilm

/-- The density profile ρ = a/((a/r + k)·exp(ay) − k) satisfies dρ/dy = −aρ − kρ². -/
theorem density_profile_satisfies_rate_equation (a k r y : ℝ) (ha : 0 < a) (hk : 0 < k) (hr : 0 < r) (hy : 0 < y)
    (hne : (a / r + k) * exp (a * y) - k ≠ 0) :
    deriv (fun y ↦ a / ((a / r + k) * exp (a * y) - k)) y = (-a) * (a / ((a / r + k) * exp (a * y) - k)) - k * (a / ((a / r + k) * exp (a * y) - k)) ^ 2 := by
  have hder : HasDerivAt (fun y ↦ a / ((a / r + k) * exp (a * y) - k)) _ y :=
    (hasDerivAt_const _ a).fun_div ((((hasDerivAt_id' _).const_mul a).exp.const_mul (a / r + k)).sub_const k) hne
  rw [hder.deriv]
  field_simp
  ring

/-- At fixed initial density r, multiplying the thickness y by lam gives the same dislocation density as multiplying both coefficients a and k by lam. -/
theorem scaling_thickness_equals_scaling_both_coefficients (a k r y lam : ℝ) (ha : 0 < a) (hk : 0 < k) (hr : 0 < r) (hy : 0 < y) (hlam : 0 < lam)
    (hne : (a / r + k) * exp (a * (lam * y)) - k ≠ 0)
    (hne1 : (lam * a / r + lam * k) * exp (lam * a * y) - lam * k ≠ 0) :
    a / ((a / r + k) * exp (a * (lam * y)) - k) = lam * a / ((lam * a / r + lam * k) * exp (lam * a * y) - lam * k) := by
  field_simp

/-- For the profile without first-order loss, ρ = r/(1 + kry), the logarithmic sensitivity to the initial density, r·∂(ln ρ)/∂r, equals 1/(1 + kry). -/
theorem sensitivity_to_initial_density_without_first_order_loss (k r y : ℝ) (hk : 0 < k) (hr : 0 < r) (hy : 0 < y) :
    r * deriv (fun r ↦ log (r / (1 + k * r * y))) r = 1 / (1 + k * r * y) := by
  have hder : HasDerivAt (fun r ↦ log (r / (1 + k * r * y))) _ r :=
    ((hasDerivAt_id' _).fun_div ((((hasDerivAt_id' _).const_mul k).mul_const y).const_add 1) (by positivity)).log (by positivity)
  rw [hder.deriv]
  field_simp
  ring

end ThreadingDislocationDensityInAFilm
